import Mathlib

/-!
# Isotherm slopes of an adsorbate chain, exact and mean-field

Atoms adsorb on a long chain of equivalent sites, each empty or holding one atom, in equilibrium at temperature T and chemical potential μ. An atom with empty neighbouring sites has energy ε, and each pair of atoms on adjacent sites adds w. With Boltzmann's constant k, b = w/(kT) and x = (μ − ε − w)/(2kT). The larger eigenvalue of the chain's transfer matrix is λ₊ = exp x · (cosh x + √(sinh²x + exp b)), and ln λ₊ is the logarithm of the grand partition function per site in the long-chain limit. The coverage, the mean number of atoms per site, is th for this chain. In the mean-field approximation, which replaces each neighbour's occupation by its mean, the coverage is t and (μ − ε)/(kT) = 2bt + ln(t/(1 − t)).
-/

open Real

namespace IsothermSlopesOfAnAdsorbateChain

/-- Half the derivative of ln λ₊ with respect to x, at fixed b, equals the chain's coverage th = (1 + sinh x/√(sinh²x + exp b))/2. -/
theorem coverage_from_log_largest_eigenvalue (x b th : ℝ) (hne : √((sinh x) ^ 2 + exp b) ≠ 0)
    (eth : th = (1 + sinh x / √((sinh x) ^ 2 + exp b)) / 2) :
    deriv (fun x ↦ log (exp x * (cosh x + √((sinh x) ^ 2 + exp b)))) x / 2 = th := by
  subst eth
  have hder : HasDerivAt (fun x ↦ log (exp x * (cosh x + √((sinh x) ^ 2 + exp b)))) _ x :=
    ((hasDerivAt_id' _).exp.fun_mul ((hasDerivAt_id' _).cosh.fun_add ((((hasDerivAt_id' _).sinh.fun_pow 2).add_const (exp b)).sqrt (by positivity)))).log (by positivity)
  rw [hder.deriv]
  field_simp
  ring

/-- The derivative of the chain's coverage with respect to x, at fixed b, is exp b · cosh x/(2R³), where R = √(sinh²x + exp b). -/
theorem deriv_chain_coverage (x b : ℝ) (hne : √((sinh x) ^ 2 + exp b) ≠ 0)
    (hne1 : 2 * (√((sinh x) ^ 2 + exp b)) ^ 3 ≠ 0) :
    deriv (fun x ↦ (1 + sinh x / √((sinh x) ^ 2 + exp b)) / 2) x = exp b * cosh x / (2 * (√((sinh x) ^ 2 + exp b)) ^ 3) := by
  have hder : HasDerivAt (fun x ↦ (1 + sinh x / √((sinh x) ^ 2 + exp b)) / 2) _ x :=
    (((hasDerivAt_id' _).sinh.fun_div ((((hasDerivAt_id' _).sinh.fun_pow 2).add_const (exp b)).sqrt (by positivity)) hne).const_add 1).div_const 2
  rw [hder.deriv]
  field_simp
  rw [Real.sq_sqrt (by positivity)]
  ring

/-- In the mean-field approximation, the derivative of (μ − ε)/(kT) with respect to the coverage t, at fixed b, is 4 + 2b at half coverage. -/
theorem mean_field_slope_at_half_coverage (b : ℝ) :
    deriv (fun t ↦ 2 * b * t + log (t / (1 - t))) (1 / 2) = 4 + 2 * b := by
  have hder : HasDerivAt (fun t ↦ 2 * b * t + log (t / (1 - t))) _ (1 / 2) :=
    ((hasDerivAt_id' _).const_mul (2 * b)).fun_add (((hasDerivAt_id' _).fun_div ((hasDerivAt_id' _).const_sub 1) (by positivity)).log (by positivity))
  rw [hder.deriv]
  ring

end IsothermSlopesOfAnAdsorbateChain
